import Mathlib

/-!
# Sheet conductance of a two-dimensional electron gas with density-dependent mobility

A uniform two-dimensional electron gas at an AlGaN/GaN interface has n electrons per area, all with the same mobility μ. Its sheet conductance is G = e·n·μ, with the elementary charge e, and its sheet resistance is 1/G. The mobility is taken to follow 1/μ = 1/μ₀ + C·n², where μ₀ > 0 (the low-density mobility) and C > 0 do not depend on n. The sheet conductance is then largest, and the sheet resistance smallest, at the optimum density n⋆ = 1/√(C·μ₀).

In the theorems, x = n/n⋆ is the density in units of the optimum density. The symbol f is the factor by which μ₀ is multiplied while C stays the same.
-/

open Real

namespace SheetConductanceOfATwoDimensional

/-- The sheet resistance divided by its minimum, (x + 1/x)/2, equals 1 + (1 − x)²/(2x). -/
theorem sheet_resistance_over_minimum (x : ℝ) (hx : 0 < x) :
    (x + 1 / x) / 2 = 1 + (1 - x) ^ 2 / (2 * x) := by
  field_simp
  ring

/-- The mobilities at the reduced densities x and 1/x, each divided by μ₀, add up to 1. -/
theorem mobilities_at_reciprocal_densities_sum (x : ℝ) (hx : 0 < x) :
    1 / (1 + x ^ 2) + 1 / (1 + 1 / x ^ 2) = 1 := by
  field_simp
  ring

/-- The sheet conductance in units of e·μ₀·n⋆, which is x/(1 + x²), has the derivative (1 − x²)/(1 + x²)² with respect to the reduced density x. -/
theorem deriv_sheet_conductance_wrt_density (x : ℝ) (hx : 0 < x) :
    deriv (fun x ↦ x / (1 + x ^ 2)) x = (1 - x ^ 2) / (1 + x ^ 2) ^ 2 := by
  have hder : HasDerivAt (fun x ↦ x / (1 + x ^ 2)) _ x :=
    (hasDerivAt_id' _).fun_div (((hasDerivAt_id' _).fun_pow 2).const_add 1) (by positivity)
  rw [hder.deriv]
  ring

/-- The relative amount by which the sheet conductance falls short of its maximum is (1 − x)²/(1 + x²). -/
theorem relative_conductance_deficit (x : ℝ) (hx : 0 < x) :
    1 - 2 * x / (1 + x ^ 2) = (1 - x) ^ 2 / (1 + x ^ 2) := by
  field_simp
  ring

/-- When μ₀ is multiplied by f, the sheet resistance at the former optimum density minus that at the new optimum density is (1 − 1/√f)²/2, in units of the former minimum sheet resistance. -/
theorem resistance_excess_at_kept_density (f : ℝ) (hf : 0 < f) :
    (1 + 1 / f) / 2 - 1 / √f = (1 - 1 / √f) ^ 2 / 2 := by
  grind

end SheetConductanceOfATwoDimensional
